import Mathlib

/-!
# Tunnelling of H and D on Ni(100): response of the isotope effect to temperature and barrier height

H or D hops on a rigid Ni(100) lattice by tunnelling through the mass-independent barrier V₀ sech²(x/a). Below the crossover temperature, with prefactors omitted, the instanton rate k for mass m obeys ln k = −S/ħ. Taken as given are S/ħ = g(2 − θ) and the closed-path action W = 2ħg(1 − θ), where g = πa√(2mV₀)/ħ and θ = k_BT·g/V₀.

In the theorems, w = a/ħ, v = V₀, t = k_BT, p = √m_H and q = √m_D; gp and gq are g for H and D. Ls is L = ln(k_H/k_D), written as 2(gq − gp) − 2π²w²t(q² − p²). Θ denotes θ_H + θ_D = t(gp + gq)/v.

For two moving atoms, m1 and m2 are their masses, and c1 and c2 the lengths of their displacements along a path element. All these variables other than Ls are assumed positive.
-/

open Real

namespace TunnellingOfHAndDOn

/-- At fixed displacements, the derivative of the mass-weighted path element √(m1·c1² + m2·c2²) with respect to ln m1 equals m1·c1² divided by twice that element. -/
theorem mass_derivative_of_mass_weighted_path_element (m1 m2 c1 c2 : ℝ) (hm1 : 0 < m1) (hm2 : 0 < m2) (hc1 : 0 < c1) (hc2 : 0 < c2) :
    m1 * deriv (fun m1 ↦ √(m1 * c1 ^ 2 + m2 * c2 ^ 2)) m1 = m1 * c1 ^ 2 / (2 * √(m1 * c1 ^ 2 + m2 * c2 ^ 2)) := by
  have hder : HasDerivAt (fun m1 ↦ √(m1 * c1 ^ 2 + m2 * c2 ^ 2)) _ m1 :=
    (((hasDerivAt_id' _).mul_const (c1 ^ 2)).add_const (m2 * c2 ^ 2)).sqrt (by positivity)
  rw [hder.deriv]
  ring

/-- At fixed temperature and barrier, the derivative of S/ħ = g(2 − θ) for H with respect to ln m_H, written as (p/2)·∂/∂p, equals g_H(1 − θ_H), which is W/2ħ. -/
theorem action_derivative_in_log_mass (w v t p gp : ℝ) (hw : 0 < w) (hv : 0 < v) (ht : 0 < t) (hp : 0 < p)
    (egp : gp = π * w * √(2 * v) * p) :
    p * deriv (fun p ↦ 2 * (π * w * √(2 * v) * p) - t * (π * w * √(2 * v) * p) ^ 2 / v) p / 2 = gp * (1 - t * gp / v) := by
  subst egp
  have hder : HasDerivAt (fun p ↦ 2 * (π * w * √(2 * v) * p) - t * (π * w * √(2 * v) * p) ^ 2 / v) _ p :=
    (((hasDerivAt_id' _).const_mul (π * w * √(2 * v))).const_mul 2).fun_sub (((((hasDerivAt_id' _).const_mul (π * w * √(2 * v))).fun_pow 2).const_mul t).div_const v)
  rw [hder.deriv]
  ring

/-- The expression L = 2(g_D − g_H) − 2π²a²k_BT(m_D − m_H)/ħ² equals (g_D − g_H)(2 − Θ). -/
theorem log_isotope_ratio_factored_form (w v t p q gp gq Ls : ℝ) (hw : 0 < w) (hv : 0 < v) (ht : 0 < t) (hp : 0 < p) (hq : 0 < q)
    (egp : gp = π * w * √(2 * v) * p) (egq : gq = π * w * √(2 * v) * q)
    (eLs : Ls = 2 * (gq - gp) - 2 * π ^ 2 * w ^ 2 * t * (q ^ 2 - p ^ 2)) :
    Ls = (gq - gp) * (2 - t * (gp + gq) / v) := by
  subst eLs egq egp
  grind

/-- At fixed barrier and masses, ∂L/∂ln T = −(g_D − g_H)Θ. -/
theorem log_isotope_ratio_derivative_in_log_temperature (w v t p q gp gq : ℝ) (hw : 0 < w) (hv : 0 < v) (ht : 0 < t) (hp : 0 < p) (hq : 0 < q)
    (egp : gp = π * w * √(2 * v) * p) (egq : gq = π * w * √(2 * v) * q) :
    t * deriv (fun t ↦ 2 * (π * w * √(2 * v) * q - π * w * √(2 * v) * p) - 2 * π ^ 2 * w ^ 2 * t * (q ^ 2 - p ^ 2)) t = (-(gq - gp)) * t * (gp + gq) / v := by
  subst egq egp
  have hder : HasDerivAt (fun t ↦ 2 * (π * w * √(2 * v) * q - π * w * √(2 * v) * p) - 2 * π ^ 2 * w ^ 2 * t * (q ^ 2 - p ^ 2)) _ t :=
    (((hasDerivAt_id' _).const_mul (2 * π ^ 2 * w ^ 2)).mul_const (q ^ 2 - p ^ 2)).const_sub (2 * (π * w * √(2 * v) * q - π * w * √(2 * v) * p))
  rw [hder.deriv]
  field_simp
  rw [Real.sq_sqrt (by positivity)]
  ring

/-- At fixed temperature, barrier width and masses, ∂L/∂ln V₀ = g_D − g_H. -/
theorem log_isotope_ratio_derivative_in_log_barrier_height (w v t p q gp gq : ℝ) (hw : 0 < w) (hv : 0 < v) (ht : 0 < t) (hp : 0 < p) (hq : 0 < q)
    (egp : gp = π * w * √(2 * v) * p) (egq : gq = π * w * √(2 * v) * q) :
    v * deriv (fun v ↦ 2 * (π * w * √(2 * v) * q - π * w * √(2 * v) * p) - 2 * π ^ 2 * w ^ 2 * t * (q ^ 2 - p ^ 2)) v = gq - gp := by
  subst egq egp
  have hder : HasDerivAt (fun v ↦ 2 * (π * w * √(2 * v) * q - π * w * √(2 * v) * p) - 2 * π ^ 2 * w ^ 2 * t * (q ^ 2 - p ^ 2)) _ v :=
    (((((((hasDerivAt_id' _).const_mul 2).sqrt (by positivity)).const_mul (π * w)).mul_const q).fun_sub (((((hasDerivAt_id' _).const_mul 2).sqrt (by positivity)).const_mul (π * w)).mul_const p)).const_mul 2).sub_const (2 * π ^ 2 * w ^ 2 * t * (q ^ 2 - p ^ 2))
  rw [hder.deriv]
  grind

end TunnellingOfHAndDOn
